import Mathlib

/-!
# Sensitivity of the pinch-off density of a rough line to blur, width deviation and dose

The local width of a patterned line is modelled as a stationary Gaussian process along the line, with mean w, standard deviation sig and autocorrelation exp(−y²/(4s²)) at separation y, where s is the blur (a Gaussian standard deviation). A pinch-off is a downward crossing of zero width. Rice's formula gives the mean number of pinch-offs per unit length, nu, and is taken as a premise.

Two variants replace the width variance sig². In nuA it is amp/(2√π·s), the variance of white noise of strength amp along the line after smoothing by a unit-area Gaussian of standard deviation s. In nuD it is sig²/d, where d is the dose relative to the dose at which the width deviation is sig.

The relative sensitivity of a density to a parameter is the parameter times the density's derivative with respect to it, divided by the density.
-/

open Real

namespace SensitivityOfThePinchOffDensity

/-- With the mean width and the width deviation held fixed, the relative sensitivity of the pinch-off density to blur is −1. -/
theorem blur_sensitivity_at_fixed_width_deviation_eq_neg_one (s w sig nu : ℝ) (hs : 0 < s) (hw : 0 < w) (hsig : 0 < sig)
    (enu : nu = exp ((-w ^ 2) / (2 * sig ^ 2)) / (2 * π * √2 * s)) :
    s * deriv (fun s ↦ exp ((-w ^ 2) / (2 * sig ^ 2)) / (2 * π * √2 * s)) s / nu = -1 := by
  subst enu
  have hder : HasDerivAt (fun s ↦ exp ((-w ^ 2) / (2 * sig ^ 2)) / (2 * π * √2 * s)) _ s :=
    (hasDerivAt_const _ (exp ((-w ^ 2) / (2 * sig ^ 2)))).fun_div ((hasDerivAt_id' _).const_mul (2 * π * √2)) (by positivity)
  rw [hder.deriv]
  field_simp
  ring

/-- With the mean width and the strength of the white noise held fixed, the relative sensitivity of the pinch-off density to blur is −(1 + B). Here B is the squared mean width divided by twice the width variance at that blur. -/
theorem blur_sensitivity_at_fixed_noise_strength (s w amp nuA : ℝ) (hs : 0 < s) (hw : 0 < w) (hamp : 0 < amp)
    (enuA : nuA = exp ((-w ^ 2) / (2 * (amp / (2 * √π * s)))) / (2 * π * √2 * s)) :
    s * deriv (fun s ↦ exp ((-w ^ 2) / (2 * (amp / (2 * √π * s)))) / (2 * π * √2 * s)) s / nuA = -(1 + w ^ 2 / (2 * (amp / (2 * √π * s)))) := by
  subst enuA
  have hder : HasDerivAt (fun s ↦ exp ((-w ^ 2) / (2 * (amp / (2 * √π * s)))) / (2 * π * √2 * s)) _ s :=
    ((hasDerivAt_const _ (-w ^ 2)).fun_div (((hasDerivAt_const _ amp).fun_div ((hasDerivAt_id' _).const_mul (2 * √π)) (by positivity)).const_mul 2) (by positivity)).exp.fun_div ((hasDerivAt_id' _).const_mul (2 * π * √2)) (by positivity)
  rw [hder.deriv]
  field_simp
  ring

/-- With the blur and the mean width held fixed, the relative sensitivity of the pinch-off density to the width deviation is 2B, where B = w²/(2 sig²). -/
theorem width_deviation_sensitivity_at_fixed_blur_and_mean_width (s w sig nu : ℝ) (hs : 0 < s) (hw : 0 < w) (hsig : 0 < sig)
    (enu : nu = exp ((-w ^ 2) / (2 * sig ^ 2)) / (2 * π * √2 * s)) :
    sig * deriv (fun sig ↦ exp ((-w ^ 2) / (2 * sig ^ 2)) / (2 * π * √2 * s)) sig / nu = 2 * (w ^ 2 / (2 * sig ^ 2)) := by
  subst enu
  have hder : HasDerivAt (fun sig ↦ exp ((-w ^ 2) / (2 * sig ^ 2)) / (2 * π * √2 * s)) _ sig :=
    ((hasDerivAt_const _ (-w ^ 2)).fun_div (((hasDerivAt_id' _).fun_pow 2).const_mul 2) (by positivity)).exp.div_const (2 * π * √2 * s)
  rw [hder.deriv]
  field_simp
  ring

/-- If the width variance is inversely proportional to the dose, and the blur and the mean width are held fixed, the relative sensitivity of the pinch-off density to dose is −d·w²/(2 sig²). -/
theorem dose_sensitivity_for_variance_inverse_to_dose (s w sig d nuD : ℝ) (hs : 0 < s) (hw : 0 < w) (hsig : 0 < sig) (hd : 0 < d)
    (enuD : nuD = exp ((-w ^ 2) / (2 * (sig ^ 2 / d))) / (2 * π * √2 * s)) :
    d * deriv (fun d ↦ exp ((-w ^ 2) / (2 * (sig ^ 2 / d))) / (2 * π * √2 * s)) d / nuD = (-d) * w ^ 2 / (2 * sig ^ 2) := by
  subst enuD
  have hder : HasDerivAt (fun d ↦ exp ((-w ^ 2) / (2 * (sig ^ 2 / d))) / (2 * π * √2 * s)) _ d :=
    ((hasDerivAt_const _ (-w ^ 2)).fun_div (((hasDerivAt_const _ (sig ^ 2)).fun_div (hasDerivAt_id' _) (by positivity)).const_mul 2) (by positivity)).exp.div_const (2 * π * √2 * s)
  rw [hder.deriv]
  field_simp
  ring

end SensitivityOfThePinchOffDensity
